import Mathlib

/-!
# Carbon traps and the critical ratio v/G in a Czochralski silicon crystal

A Czochralski silicon crystal is pulled at rate vs. At distance z from the melt, 1/T = 1/Ts + Gs·z/Ts² (Ts: melting temperature; Gs: interface gradient magnitude). Vacancies (V) and interstitials (I) enter at equilibrium concentrations, move by steady transport and diffusion, recombine rapidly in pairs, and bind to immobile carbon in local equilibrium.

cVs, cIs are free equilibrium concentrations at Ts; dVs, dIs diffusivities; EVs, EIs formation energies, with mean E; pVs, pIs constant trapped-to-free ratios; ks is Boltzmann's constant. The recombination length ls (also lsym) is ks·Ts²/(E·Gs). The free concentrations cVs·exp(w−z/ls) and cIs·exp(−w−z/ls) define w. Further, BVs = dVs·cVs and AVs = vs·ls·(1+pVs)·cVs + BVs; likewise BIs, AIs.

With Dels = cVs·(1+pVs) − cIs·(1+pIs), the critical ratio vs/Gs, where the surviving species changes, is xis = E·(dIs·cIs − dVs·cVs)/(ks·Ts²·Dels), for positive numerator and denominator; xis0 is its trap-free value.
-/

open Real

namespace CarbonTrapsAndTheCriticalRatio

/-- For the profile 1/T = 1/Ts + Gs·z/Ts², the derivative dT/dz at the interface z = 0 equals −Gs. -/
theorem temperature_gradient_at_interface (Gs Ts : ℝ) (hGs : 0 < Gs) (hTs : 0 < Ts) (hne : 1 / Ts + Gs * 0 / Ts ^ 2 ≠ 0) :
    deriv (fun z ↦ 1 / (1 / Ts + Gs * z / Ts ^ 2)) 0 = -Gs := by
  have hder : HasDerivAt (fun z ↦ 1 / (1 / Ts + Gs * z / Ts ^ 2)) _ 0 :=
    (hasDerivAt_const _ 1).fun_div ((((hasDerivAt_id' _).const_mul Gs).div_const (Ts ^ 2)).const_add (1 / Ts)) (by positivity)
  rw [hder.deriv]
  field_simp
  ring

/-- The function f(w) = (AVs·exp(w) − AIs·exp(−w))/(BVs·exp(w) + BIs·exp(−w)), the right-hand side of the profile equation dw/d(z/ls) = f(w) at equal vacancy and interstitial fluxes, has the derivative df/dw = 2(AVs·BIs + AIs·BVs)/(BVs·exp(w) + BIs·exp(−w))². -/
theorem derivative_of_profile_slope_function (vs ls dVs dIs cVs cIs pVs pIs w BIs AIs BVs AVs : ℝ) (hvs : 0 < vs) (hls : 0 < ls)
    (hdVs : 0 < dVs) (hdIs : 0 < dIs) (hcVs : 0 < cVs) (hcIs : 0 < cIs) (hpVs : 0 < pVs)
    (hpIs : 0 < pIs) (eBIs : BIs = dIs * cIs) (eAIs : AIs = vs * ls * (1 + pIs) * cIs + BIs)
    (eBVs : BVs = dVs * cVs) (eAVs : AVs = vs * ls * (1 + pVs) * cVs + BVs) :
    deriv (fun w ↦ ((vs * ls * (1 + pVs) * cVs + dVs * cVs) * exp w - (vs * ls * (1 + pIs) * cIs + dIs * cIs) * exp (-w)) / (dVs * cVs * exp w + dIs * cIs * exp (-w))) w = 2 * (AVs * BIs + AIs * BVs) / (BVs * exp w + BIs * exp (-w)) ^ 2 := by
  subst eAVs eBVs eAIs eBIs
  have hder : HasDerivAt (fun w ↦ ((vs * ls * (1 + pVs) * cVs + dVs * cVs) * exp w - (vs * ls * (1 + pIs) * cIs + dIs * cIs) * exp (-w)) / (dVs * cVs * exp w + dIs * cIs * exp (-w))) _ w :=
    (((hasDerivAt_id' _).exp.const_mul (vs * ls * (1 + pVs) * cVs + dVs * cVs)).fun_sub ((hasDerivAt_id' _).fun_neg.exp.const_mul (vs * ls * (1 + pIs) * cIs + dIs * cIs))).fun_div (((hasDerivAt_id' _).exp.const_mul (dVs * cVs)).fun_add ((hasDerivAt_id' _).fun_neg.exp.const_mul (dIs * cIs))) (by positivity)
  rw [hder.deriv]
  simp only [Real.exp_add, Real.exp_sub, Real.exp_neg]
  field_simp
  ring

/-- If both species have the same trapped-to-free ratio pVs, the critical ratio is its trap-free value xis0 divided by 1 + pVs. -/
theorem critical_ratio_for_equal_trapping (Ts ks EVs EIs dVs dIs cVs cIs pVs xis0 : ℝ) (hTs : 0 < Ts) (hks : 0 < ks)
    (hEVs : 0 < EVs) (hEIs : 0 < EIs) (hdVs : 0 < dVs) (hdIs : 0 < dIs) (hcVs : 0 < cVs)
    (hcIs : 0 < cIs) (hpVs : 0 < pVs) (hne : cVs * (1 + 0) - cIs * (1 + 0) ≠ 0)
    (hne1 : cVs * (1 + pVs) - cIs * (1 + pVs) ≠ 0)
    (exis0 : xis0 = (EVs + EIs) / 2 / (ks * Ts ^ 2) * (dIs * cIs - dVs * cVs) / (cVs * (1 + 0) - cIs * (1 + 0))) :
    (EVs + EIs) / 2 / (ks * Ts ^ 2) * (dIs * cIs - dVs * cVs) / (cVs * (1 + pVs) - cIs * (1 + pVs)) = xis0 / (1 + pVs) := by
  subst exis0
  field_simp
  ring

/-- If pIs = pVs·cVs/cIs, so that the traps hold equal concentrations of vacancies and interstitials at the interface, the critical ratio equals its trap-free value xis0. -/
theorem critical_ratio_unshifted_for_equal_trapped_concentrations (Ts ks EVs EIs dVs dIs cVs cIs pVs xis0 : ℝ) (hTs : 0 < Ts) (hks : 0 < ks)
    (hEVs : 0 < EVs) (hEIs : 0 < EIs) (hdVs : 0 < dVs) (hdIs : 0 < dIs) (hcVs : 0 < cVs)
    (hcIs : 0 < cIs) (hpVs : 0 < pVs) (hne : cVs * (1 + 0) - cIs * (1 + 0) ≠ 0)
    (hne1 : cVs * (1 + pVs) - cIs * (1 + pVs * cVs / cIs) ≠ 0)
    (exis0 : xis0 = (EVs + EIs) / 2 / (ks * Ts ^ 2) * (dIs * cIs - dVs * cVs) / (cVs * (1 + 0) - cIs * (1 + 0))) :
    (EVs + EIs) / 2 / (ks * Ts ^ 2) * (dIs * cIs - dVs * cVs) / (cVs * (1 + pVs) - cIs * (1 + pVs * cVs / cIs)) = xis0 := by
  subst exis0
  field_simp
  ring

/-- The derivative of the critical ratio with respect to the interstitial trapped-to-free ratio pIs, divided by the critical ratio, equals cIs/Dels. -/
theorem critical_ratio_sensitivity_to_interstitial_trapping (Ts ks EVs EIs dVs dIs cVs cIs pVs pIs Dels xis : ℝ) (hTs : 0 < Ts) (hks : 0 < ks)
    (hEVs : 0 < EVs) (hEIs : 0 < EIs) (hdVs : 0 < dVs) (hdIs : 0 < dIs) (hcVs : 0 < cVs)
    (hcIs : 0 < cIs) (hpVs : 0 < pVs) (hpIs : 0 < pIs) (hne : Dels ≠ 0) (hne1 : xis ≠ 0)
    (hne2 : cVs * (1 + pVs) - cIs * (1 + pIs) ≠ 0)
    (eDels : Dels = cVs * (1 + pVs) - cIs * (1 + pIs))
    (exis : xis = (EVs + EIs) / 2 / (ks * Ts ^ 2) * (dIs * cIs - dVs * cVs) / Dels) :
    deriv (fun pIs ↦ (EVs + EIs) / 2 / (ks * Ts ^ 2) * (dIs * cIs - dVs * cVs) / (cVs * (1 + pVs) - cIs * (1 + pIs))) pIs / xis = cIs / Dels := by
  subst exis eDels
  have hder : HasDerivAt (fun pIs ↦ (EVs + EIs) / 2 / (ks * Ts ^ 2) * (dIs * cIs - dVs * cVs) / (cVs * (1 + pVs) - cIs * (1 + pIs))) _ pIs :=
    (hasDerivAt_const _ ((EVs + EIs) / 2 / (ks * Ts ^ 2) * (dIs * cIs - dVs * cVs))).fun_div ((((hasDerivAt_id' _).const_add 1).const_mul cIs).const_sub (cVs * (1 + pVs))) hne2
  rw [hder.deriv]
  grind

/-- The derivative of the critical ratio with respect to the vacancy trapped-to-free ratio pVs, divided by the critical ratio, equals −cVs/Dels. -/
theorem critical_ratio_sensitivity_to_vacancy_trapping (Ts ks EVs EIs dVs dIs cVs cIs pVs pIs Dels xis : ℝ) (hTs : 0 < Ts) (hks : 0 < ks)
    (hEVs : 0 < EVs) (hEIs : 0 < EIs) (hdVs : 0 < dVs) (hdIs : 0 < dIs) (hcVs : 0 < cVs)
    (hcIs : 0 < cIs) (hpVs : 0 < pVs) (hpIs : 0 < pIs) (hne : Dels ≠ 0) (hne1 : xis ≠ 0)
    (hne2 : cVs * (1 + pVs) - cIs * (1 + pIs) ≠ 0)
    (eDels : Dels = cVs * (1 + pVs) - cIs * (1 + pIs))
    (exis : xis = (EVs + EIs) / 2 / (ks * Ts ^ 2) * (dIs * cIs - dVs * cVs) / Dels) :
    deriv (fun pVs ↦ (EVs + EIs) / 2 / (ks * Ts ^ 2) * (dIs * cIs - dVs * cVs) / (cVs * (1 + pVs) - cIs * (1 + pIs))) pVs / xis = (-cVs) / Dels := by
  subst exis eDels
  have hder : HasDerivAt (fun pVs ↦ (EVs + EIs) / 2 / (ks * Ts ^ 2) * (dIs * cIs - dVs * cVs) / (cVs * (1 + pVs) - cIs * (1 + pIs))) _ pVs :=
    (hasDerivAt_const _ ((EVs + EIs) / 2 / (ks * Ts ^ 2) * (dIs * cIs - dVs * cVs))).fun_div ((((hasDerivAt_id' _).const_add 1).const_mul cVs).sub_const (cIs * (1 + pIs))) hne2
  rw [hder.deriv]
  grind

end CarbonTrapsAndTheCriticalRatio
